import Mathlib

/-!
# Crossover from thermal hopping to tunnelling: quartic action near the barrier top and a model barrier

A particle of mass ms crosses, without friction, a barrier V = V_b − ½·ms·w²·x² + c3·x³ + c4·x⁴ + …. The rate exponent is taken from the lowest saddle of the Euclidean action over paths of imaginary-time period τ = ħ/(k_B·T). Near the top, for Om = 2π/τ close to the barrier frequency w, paths are x(s) = q + A·cos(Om·s) + a₂·cos(2·Om·s). "Reduced action" means action/τ − V_b, through order A⁴. The stationary values of q and a₂ are qs and a2s; Lmin is the reduced action at nonzero stationary A. The combination g = c4 + 5·c3²/(2·ms·w²) is written gp when positive.

The last theorem concerns V = V_b·cos²θ·(1+k·sin²θ), θ = πx/L, with site spacing L and flattening parameter k. Here u is the energy's depth below the top divided by V_b, and Dm = √((1−k)²+4ku) enters the oscillation period in the inverted potential.
-/

open Real

namespace CrossoverFromThermalHoppingToTunnelling

/-- At the mean position qs = 3·c3·A²/(2·ms·w²), the terms of the reduced action that contain the mean position sum to 9·c3²·A⁴/(8·ms·w²). -/
theorem mean_position_terms_at_stationary_value (c3 ms w A qs : ℝ) (hms : 0 < ms) (hw : 0 < w) (hA : 0 < A)
    (eqs : qs = 3 * c3 * A ^ 2 / (2 * ms * w ^ 2)) :
    (-ms) * w ^ 2 * qs ^ 2 / 2 + 3 * c3 * A ^ 2 * qs / 2 = 9 * c3 ^ 2 * A ^ 4 / (8 * ms * w ^ 2) := by
  subst eqs
  field_simp
  ring

/-- At the second-harmonic amplitude a2s = −c3·A²/(2·ms·w²), the terms of the reduced action that contain this amplitude, taken at Om = w, sum to −3·c3²·A⁴/(16·ms·w²). -/
theorem second_harmonic_terms_at_stationary_value (c3 ms w A a2s : ℝ) (hms : 0 < ms) (hw : 0 < w) (hA : 0 < A)
    (ea2s : a2s = (-c3) * A ^ 2 / (2 * ms * w ^ 2)) :
    3 * ms * w ^ 2 * a2s ^ 2 / 4 + 3 * c3 * A ^ 2 * a2s / 4 = (-3) * c3 ^ 2 * A ^ 4 / (16 * ms * w ^ 2) := by
  subst ea2s
  field_simp
  ring

/-- With the mean position at qs and the second-harmonic amplitude at a2s, their terms in the reduced action (at Om = w) and the direct quartic term 3·c4·A⁴/8 sum to 3·g·A⁴/8. -/
theorem quartic_terms_sum_to_three_eighths_g (c3 c4 ms w A a2s g qs : ℝ) (hms : 0 < ms) (hw : 0 < w) (hA : 0 < A)
    (ea2s : a2s = (-c3) * A ^ 2 / (2 * ms * w ^ 2))
    (eg : g = c4 + 5 * c3 ^ 2 / (2 * ms * w ^ 2))
    (eqs : qs = 3 * c3 * A ^ 2 / (2 * ms * w ^ 2)) :
    3 * c4 * A ^ 4 / 8 - ms * w ^ 2 * qs ^ 2 / 2 + 3 * c3 * A ^ 2 * qs / 2 + ms * (4 * w ^ 2 - w ^ 2) * a2s ^ 2 / 4 + 3 * c3 * A ^ 2 * a2s / 4 = 3 * g * A ^ 4 / 8 := by
  subst eqs eg ea2s
  field_simp
  ring

/-- For gp > 0, substituting ms·(w² − Om²)/(3·gp) for A² in the reduced action ms·(Om² − w²)·A²/4 + 3·gp·A⁴/8 gives Lmin = −ms²·(w² − Om²)²/(24·gp). -/
theorem reduced_action_at_stationary_amplitude (ms w Om gp Lmin : ℝ) (hms : 0 < ms) (hw : 0 < w) (hOm : 0 < Om) (hgp : 0 < gp)
    (eLmin : Lmin = (-ms ^ 2) * (w ^ 2 - Om ^ 2) ^ 2 / (24 * gp)) :
    ms * (Om ^ 2 - w ^ 2) * (ms * (w ^ 2 - Om ^ 2) / (3 * gp)) / 4 + 3 * gp * (ms * (w ^ 2 - Om ^ 2) / (3 * gp)) ^ 2 / 8 = Lmin := by
  subst eLmin
  field_simp
  ring

/-- For the model barrier with k > 0 and u > 0, let B = (Dm − 1 + k + 2u)/4. The combination Dm − B, which appears in the period integral, has derivative 3k/(2·Dm) − 1/2 with respect to the relative depth u at fixed k. -/
theorem depth_derivative_of_period_parameter (u k Dm : ℝ) (hu : 0 < u) (hk : 0 < k) (hne : 2 * Dm ≠ 0)
    (eDm : Dm = √((1 - k) ^ 2 + 4 * k * u)) :
    deriv (fun u ↦ √((1 - k) ^ 2 + 4 * k * u) - (√((1 - k) ^ 2 + 4 * k * u) - 1 + k + 2 * u) / 4) u = 3 * k / (2 * Dm) - 1 / 2 := by
  subst eDm
  have hder : HasDerivAt (fun u ↦ √((1 - k) ^ 2 + 4 * k * u) - (√((1 - k) ^ 2 + 4 * k * u) - 1 + k + 2 * u) / 4) _ u :=
    ((((hasDerivAt_id' _).const_mul (4 * k)).const_add ((1 - k) ^ 2)).sqrt (by positivity)).fun_sub ((((((((hasDerivAt_id' _).const_mul (4 * k)).const_add ((1 - k) ^ 2)).sqrt (by positivity)).sub_const 1).add_const k).fun_add ((hasDerivAt_id' _).const_mul 2)).div_const 4)
  rw [hder.deriv]
  ring

end CrossoverFromThermalHoppingToTunnelling
